import Mathlib

/-!
# Schottky barriers on n-type and p-type silicon: barrier sum and zero-bias conductance

Identical metal films contact n-type and p-type silicon through identical charge-free dipole layers of capacitance Cᵢ per area, with interface states of constant density D per area and energy. q is the elementary charge.

In the first theorem, Gs is the band gap, Ws the metal's work function, Xs the electron affinity, P0 the neutrality level above the valence-band edge, and r = q²D/Cᵢ, so S = 1/(1 + r) is the pinning factor. Neglecting image forces and the depletion charge in the dipole, the electron barrier on n-type silicon is S(Ws − Xs) + (1 − S)(Gs − P0), and the hole barrier on p-type silicon is S(Gs + Xs − Ws) + (1 − S)P0.

In the second, carriers cross by thermionic emission, with Richardson constant A and temperature T. Here v is the forward bias, kTs the thermal energy kT, Gs the image-force-lowered barrier at zero bias, and r its slope with respect to v.
-/

open Real

namespace SchottkyBarriersOnNTypeAnd

/-- For every positive r = q²D/Cᵢ, the expressions for the electron barrier on n-type silicon and the hole barrier on p-type silicon add up to the band gap Gs. -/
theorem electron_and_hole_barriers_sum_to_band_gap (Gs P0 Ws Xs r : ℝ) (hGs : 0 < Gs) (hP0 : 0 < P0) (hWs : 0 < Ws) (hXs : 0 < Xs)
    (hr : 0 < r) :
    (Ws - Xs) / (1 + r) + (1 - 1 / (1 + r)) * (Gs - P0) + (Gs + Xs - Ws) / (1 + r) + (1 - 1 / (1 + r)) * P0 = Gs := by
  ring

/-- For a barrier Gs + r·v that rises linearly with the bias, the thermionic current density divided by AT² has the derivative (q/kTs)·exp(−Gs/kTs) with respect to v at v = 0. This value does not depend on the slope r. -/
theorem zero_bias_conductance_independent_of_barrier_slope (q kTs Gs r : ℝ) (hq : 0 < q) (hkTs : 0 < kTs) (hGs : 0 < Gs) (hr : 0 < r) :
    deriv (fun v ↦ exp ((-(Gs + r * v)) / kTs) * (exp (q * v / kTs) - 1)) 0 = q * exp ((-Gs) / kTs) / kTs := by
  have hder : HasDerivAt (fun v ↦ exp ((-(Gs + r * v)) / kTs) * (exp (q * v / kTs) - 1)) _ 0 :=
    ((((hasDerivAt_id' _).const_mul r).const_add Gs).fun_neg.div_const kTs).exp.fun_mul ((((hasDerivAt_id' _).const_mul q).div_const kTs).exp.sub_const 1)
  rw [hder.deriv]
  simp
  ring

end SchottkyBarriersOnNTypeAnd
